import Mathlib

/-!
# Spread parameter and derivatives of the Whitten–Rabinovitch effective energy

A molecule such as methane is modelled as s independent harmonic oscillators with quanta εᵢ, and Sₙ = Σεᵢⁿ. Its smooth vibrational state count has the Whitten–Rabinovitch form (W/C)ˢ, with constant C and effective energy W = E + aE_z, where a is an energy-dependent fraction. The premise is the second-order expansion W = U − K/U − λK²/U³ for K/U² ≪ 1.

All variables are assumed positive: sv is s; m1 is the mean quantum ⟨ε⟩; m2 is ⟨ε²⟩; en is the energy E above the ground level; zz is the zero-point energy E_z = s⟨ε⟩/2; u is U = E + E_z; kk is K = (s−1)S₂/24; rr is r = S₄/S₂²; ll is λ = (3s−5)/(2(s−1)) − μr, with μ = (s−2)(s−3)/(5(s−1)). In the last theorem, m1 instead means μ, and ll means only the r-independent part (3s−5)/(2(s−1)) of λ.
-/

open Real

namespace SpreadParameterAndDerivativesOfThe

/-- With K = (s−1)s⟨ε²⟩/24 and E_z = s⟨ε⟩/2, the spread parameter β = 6K/E_z² equals ((s−1)/s)·⟨ε²⟩/⟨ε⟩². -/
theorem spread_parameter_eq_moment_ratio (m1 m2 sv : ℝ) (hm1 : 0 < m1) (hm2 : 0 < m2) (hsv : 0 < sv) :
    6 * ((sv - 1) * sv * m2 / 24) / (sv * m1 / 2) ^ 2 = (sv - 1) / sv * m2 / m1 ^ 2 := by
  field_simp
  ring

/-- The second-order correction 1 − a = (K/U + λK²/U³)/E_z, with U = E + E_z, equals βw, where β = 6K/E_z² and w = 1/[6(1 + E/E_z)] + λβ/[36(1 + E/E_z)³]. -/
theorem whitten_rabinovitch_correction_eq_beta_mul_w (kk en zz ll : ℝ) (hkk : 0 < kk) (hen : 0 < en) (hzz : 0 < zz) (hll : 0 < ll) :
    (kk / (en + zz) + ll * kk ^ 2 / (en + zz) ^ 3) / zz = 6 * kk / zz ^ 2 * (1 / (6 * (1 + en / zz)) + ll * (6 * kk / zz ^ 2) / (36 * (1 + en / zz) ^ 3)) := by
  field_simp
  ring

/-- At fixed K and λ, the derivative of the effective energy W with respect to U is W′ = 1 + K/U² + 3λK²/U⁴. -/
theorem effective_energy_deriv_energy (u kk ll : ℝ) (hu : 0 < u) (hkk : 0 < kk) (hll : 0 < ll) :
    deriv (fun u ↦ u - kk / u - ll * kk ^ 2 / u ^ 3) u = 1 + kk / u ^ 2 + 3 * ll * kk ^ 2 / u ^ 4 := by
  have hder : HasDerivAt (fun u ↦ u - kk / u - ll * kk ^ 2 / u ^ 3) _ u :=
    ((hasDerivAt_id' _).fun_sub ((hasDerivAt_const _ kk).fun_div (hasDerivAt_id' _) (by positivity))).fun_sub ((hasDerivAt_const _ (ll * kk ^ 2)).fun_div ((hasDerivAt_id' _).fun_pow 3) (by positivity))
  rw [hder.deriv]
  field_simp
  ring

/-- At fixed K and λ, the derivative of the slope W′ = 1 + K/U² + 3λK²/U⁴ with respect to U is −(2K/U³ + 12λK²/U⁵). -/
theorem effective_energy_slope_deriv_energy (u kk ll : ℝ) (hu : 0 < u) (hkk : 0 < kk) (hll : 0 < ll) :
    deriv (fun u ↦ 1 + kk / u ^ 2 + 3 * ll * kk ^ 2 / u ^ 4) u = -(2 * kk / u ^ 3 + 12 * ll * kk ^ 2 / u ^ 5) := by
  have hder : HasDerivAt (fun u ↦ 1 + kk / u ^ 2 + 3 * ll * kk ^ 2 / u ^ 4) _ u :=
    (((hasDerivAt_const _ kk).fun_div ((hasDerivAt_id' _).fun_pow 2) (by positivity)).const_add 1).fun_add ((hasDerivAt_const _ (3 * ll * kk ^ 2)).fun_div ((hasDerivAt_id' _).fun_pow 4) (by positivity))
  rw [hder.deriv]
  field_simp
  ring

/-- When λ is a constant minus μr, the derivative of the effective energy W with respect to the moment ratio r, at fixed U, K and μ, is μK²/U³. -/
theorem effective_energy_deriv_moment_ratio (u kk rr m1 ll : ℝ) (hu : 0 < u) (hkk : 0 < kk) (hrr : 0 < rr) (hm1 : 0 < m1)
    (hll : 0 < ll) :
    deriv (fun rr ↦ u - kk / u - (ll - m1 * rr) * kk ^ 2 / u ^ 3) rr = m1 * kk ^ 2 / u ^ 3 := by
  have hder : HasDerivAt (fun rr ↦ u - kk / u - (ll - m1 * rr) * kk ^ 2 / u ^ 3) _ rr :=
    (((((hasDerivAt_id' _).const_mul m1).const_sub ll).mul_const (kk ^ 2)).div_const (u ^ 3)).const_sub (u - kk / u)
  rw [hder.deriv]
  ring

end SpreadParameterAndDerivativesOfThe
